import Mathlib

/-!
# Surface scattering in a metal film with an octahedral Fermi surface

A metal film has the octahedral Fermi surface |k_x| + |k_y| + |k_z| = constant. Bulk scattering has a single relaxation time, and the electric field lies in the film plane.

The energy φ measures the deviation of the carriers from equilibrium. For carriers leaving the surface at depth zero, z is the depth in the film, y0 is φ at that surface, and y1 is the uniform bulk value of φ. The length b is the mean free path times the component of the unit velocity vector along the film normal, which points into the film.

For a (111) film, a carrier leaves this surface with wavevector (2g + r, g, −q). Thus g is k_y, r is k_x − 2k_y, and q is −k_z, all positive. Reflection that conserves the in-plane wavevector changes the wavevector only along (1,1,1).
-/

open Real

namespace SurfaceScatteringInAMetalFilm

/-- The deviation φ(z) = y1 + (y0 − y1)·exp(−z/b) satisfies the Boltzmann equation b·dφ/dz + φ = y1 at every depth z > 0. -/
theorem exponential_profile_satisfies_boltzmann_equation (z b y0 y1 : ℝ) (hz : 0 < z) (hb : 0 < b) :
    b * deriv (fun z ↦ y1 + (y0 - y1) * exp ((-z) / b)) z + y1 + (y0 - y1) * exp ((-z) / b) = y1 := by
  have hder : HasDerivAt (fun z ↦ y1 + (y0 - y1) * exp ((-z) / b)) _ z :=
    (((hasDerivAt_id' _).fun_neg.div_const b).exp.const_mul (y0 - y1)).const_add y1
  rw [hder.deriv]
  field_simp
  ring

/-- The wavevectors (2g + r, g, −q) and (2g + r, g, −q) − 2g·(1,1,1) have the same sum of absolute components. They therefore lie on the same octahedron. -/
theorem shift_along_111_stays_on_octahedron (r g q : ℝ) (hr : 0 < r) (hg : 0 < g) (hq : 0 < q) :
    |2 * g + r - 2 * g| + |g - 2 * g| + q + 2 * g = 2 * g + r + g + q := by
  grind

end SurfaceScatteringInAMetalFilm
